import Mathlib

/-!
# HF flux through a growing salt layer on GeO₂

A planar GeO₂ film reacts with HF and NH₃ to form a layer of the salt (NH₄)₂GeF₆. HF is assumed to limit the reaction: it dissolves at the outer salt surface, diffuses across the salt, and reacts at the buried interface with first-order kinetics. Parameters are constant and diffusion is quasi-steady, so the diffusive and reaction fluxes are equal.

Here xs is the thickness of oxide lost, and als is the ratio of salt thickness to oxide lost, so als·xs is the salt thickness. Cs is the dissolved HF concentration at the outer salt surface, Ds its diffusivity in the salt, and ks the interfacial rate constant. All five are positive. The theorems evaluate both fluxes at the interface concentration Cᵢ = Cs/(1 + ks·als·xs/Ds). The terms 1/ks and als·xs/Ds are the reaction and diffusion resistances.
-/

open Real

namespace HfFluxThroughAGrowingSalt

/-- With interface concentration Cᵢ = Cs/(1 + ks·als·xs/Ds), the diffusive flux Ds·(Cs − Cᵢ)/(als·xs) across the salt equals Cs divided by the sum of the reaction and diffusion resistances. -/
theorem diffusive_flux_eq_concentration_div_total_resistance (xs ks Ds als Cs : ℝ) (hxs : 0 < xs) (hks : 0 < ks) (hDs : 0 < Ds) (hals : 0 < als)
    (hCs : 0 < Cs) :
    Ds * (Cs - Cs / (1 + ks * als * xs / Ds)) / (als * xs) = Cs / (1 / ks + als * xs / Ds) := by
  field_simp
  ring

/-- With interface concentration Cᵢ = Cs/(1 + ks·als·xs/Ds), the reaction flux ks·Cᵢ at the buried interface also equals Cs divided by the sum of the reaction and diffusion resistances. -/
theorem reaction_flux_eq_concentration_div_total_resistance (xs ks Ds als Cs : ℝ) (hxs : 0 < xs) (hks : 0 < ks) (hDs : 0 < Ds) (hals : 0 < als)
    (hCs : 0 < Cs) :
    ks * Cs / (1 + ks * als * xs / Ds) = Cs / (1 / ks + als * xs / Ds) := by
  field_simp

end HfFluxThroughAGrowingSalt
